import Mathlib

/-!
# Local exponents of the tunnel conductance of a rectangular barrier

Two metals with a common Fermi level are separated by a rectangular barrier of thickness D and height φ above that level. With the electron mass m in the barrier, K = √(2mφ)/ħ. The conductance is taken at zero temperature and vanishing bias. The wavevector k parallel to the interfaces is conserved, and both metals have one state per k and spin at the Fermi level, inside a disc whose radius tends to infinity. The transmission is exp(−2D√(K² + k²)). The conductance per area is then e²/(4πh) times (1 + 2KD)·exp(−2KD)/D², where e is the elementary charge and h is Planck's constant. The local exponent in a parameter is the derivative of the logarithm of the conductance per area with respect to the logarithm of that parameter. The constant e²/(4πh) does not affect it and is left out.
-/

open Real

namespace LocalExponentsOfTheTunnelConductance

/-- At fixed thickness and mass, the local exponent of the conductance per area in the barrier height, which is half the exponent in K, equals −2(KD)²/(1 + 2KD). -/
theorem conductance_exponent_in_barrier_height (K D : ℝ) (hK : 0 < K) (hD : 0 < D) :
    K * deriv (fun K ↦ log ((1 + 2 * K * D) * exp ((-2) * K * D) / D ^ 2)) K / 2 = (-2) * (K * D) ^ 2 / (1 + 2 * K * D) := by
  have hder : HasDerivAt (fun K ↦ log ((1 + 2 * K * D) * exp ((-2) * K * D) / D ^ 2)) _ K :=
    ((((((hasDerivAt_id' _).const_mul 2).mul_const D).const_add 1).fun_mul (((hasDerivAt_id' _).const_mul (-2)).mul_const D).exp).div_const (D ^ 2)).log (by positivity)
  rw [hder.deriv]
  field_simp
  ring

/-- At fixed K, the local exponent of the conductance per area in the barrier thickness equals −2 − 4(KD)²/(1 + 2KD). -/
theorem conductance_exponent_in_barrier_thickness (K D : ℝ) (hK : 0 < K) (hD : 0 < D) :
    D * deriv (fun D ↦ log ((1 + 2 * K * D) * exp ((-2) * K * D) / D ^ 2)) D = (-2) - 4 * (K * D) ^ 2 / (1 + 2 * K * D) := by
  have hder : HasDerivAt (fun D ↦ log ((1 + 2 * K * D) * exp ((-2) * K * D) / D ^ 2)) _ D :=
    (((((hasDerivAt_id' _).const_mul (2 * K)).const_add 1).fun_mul ((hasDerivAt_id' _).const_mul ((-2) * K)).exp).fun_div ((hasDerivAt_id' _).fun_pow 2) (by positivity)).log (by positivity)
  rw [hder.deriv]
  field_simp
  ring

end LocalExponentsOfTheTunnelConductance
